import Mathlib

/-!
# Fluorescence quenching in micelles: identities for the Infelta–Tachiya decay law

Fluorescent probes, excited by a pulse at time t = 0, sit in identical, independent hosts such as micelles. Each host holds j quenchers, Poisson-distributed with mean n and generating function exp(n(sv − 1)), sv being an auxiliary variable. Quenchers enter at the constant rate n·ko, and each leaves at the rate ko. An excited probe decays at the rate k0 + j·kq, where k0 is the inverse unquenched lifetime and kq the quenching rate per quencher. The normalised intensity follows the Infelta–Tachiya law I(t) = exp(−A2s·t − A3s·(1 − exp(−A4s·t))), with tail decay rate A2s = k0 + n·ko·kq/A4s, dimensionless A3s = n·kq²/A4s², and relaxation rate A4s = kq + ko. The mean quencher number in hosts whose probes are still excited is mocc = n·ko/A4s + (n·kq/A4s)·exp(−A4s·t). Two auxiliary rates are Bs = A2s − k0 and Cs = A3s·A4s.
-/

open Real

namespace FluorescenceQuenchingInMicellesIdentitiesFor

/-- The derivative of the Poisson generating function exp(n(sv − 1)) with respect to sv, taken at sv = 1, equals the mean occupancy n. -/
theorem poisson_generating_function_deriv_at_one (n : ℝ) (hn : 0 < n) :
    deriv (fun sv ↦ exp (n * (sv - 1))) 1 = n := by
  have hder : HasDerivAt (fun sv ↦ exp (n * (sv - 1))) _ 1 :=
    (((hasDerivAt_id' _).sub_const 1).const_mul n).exp
  rw [hder.deriv]
  norm_num

/-- For t > 0, the expression mocc for the mean occupancy around the still excited probes satisfies d(mocc)/dt = n·ko − A4s·mocc. -/
theorem survivor_occupancy_satisfies_relaxation_equation (t n kq ko A4s mocc : ℝ) (ht : 0 < t) (hn : 0 < n) (hkq : 0 < kq) (hko : 0 < ko)
    (eA4s : A4s = kq + ko) (emocc : mocc = n * ko / A4s + n * kq / A4s * exp ((-A4s) * t)) :
    deriv (fun t ↦ n * ko / (kq + ko) + n * kq / (kq + ko) * exp ((-(kq + ko)) * t)) t = n * ko - A4s * mocc := by
  subst emocc eA4s
  have hder : HasDerivAt (fun t ↦ n * ko / (kq + ko) + n * kq / (kq + ko) * exp ((-(kq + ko)) * t)) _ t :=
    (((hasDerivAt_id' _).const_mul (-(kq + ko))).exp.const_mul (n * kq / (kq + ko))).const_add (n * ko / (kq + ko))
  rw [hder.deriv]
  field_simp
  ring

/-- With the exit rate set to zero, the Infelta–Tachiya expression equals the decay for immobile quenchers, exp(−k0·t − n·(1 − exp(−kq·t))). -/
theorem decay_law_at_zero_exit_rate_eq_immobile_decay (t n kq k0 : ℝ) (ht : 0 < t) (hn : 0 < n) (hkq : 0 < kq) (hk0 : 0 < k0)
    (hne : kq + 0 ≠ 0) (hne1 : (kq + 0) ^ 2 ≠ 0) :
    exp ((-(k0 + n * 0 * kq / (kq + 0))) * t - n * kq ^ 2 / (kq + 0) ^ 2 * (1 - exp ((-(kq + 0)) * t))) = exp ((-k0) * t - n * (1 - exp ((-kq) * t))) := by
  grind

/-- For t > 0, the time derivative of mocc·exp(kq·t), where mocc is the mean occupancy around the still excited probes, equals ko·(n − mocc)·exp(kq·t). -/
theorem deriv_survivor_occupancy_mul_exp (t n kq ko A4s mocc : ℝ) (ht : 0 < t) (hn : 0 < n) (hkq : 0 < kq) (hko : 0 < ko)
    (eA4s : A4s = kq + ko) (emocc : mocc = n * ko / A4s + n * kq / A4s * exp ((-A4s) * t)) :
    deriv (fun t ↦ (n * ko / (kq + ko) + n * kq / (kq + ko) * exp ((-(kq + ko)) * t)) * exp (kq * t)) t = ko * (n - mocc) * exp (kq * t) := by
  subst emocc eA4s
  have hder : HasDerivAt (fun t ↦ (n * ko / (kq + ko) + n * kq / (kq + ko) * exp ((-(kq + ko)) * t)) * exp (kq * t)) _ t :=
    ((((hasDerivAt_id' _).const_mul (-(kq + ko))).exp.const_mul (n * kq / (kq + ko))).const_add (n * ko / (kq + ko))).fun_mul ((hasDerivAt_id' _).const_mul kq).exp
  rw [hder.deriv]
  field_simp
  ring

/-- The combination A4s·Cs/(Bs + Cs) of the decay constants equals the quenching rate per quencher, kq. -/
theorem quenching_rate_from_decay_constants (n kq ko k0 A4s A2s Bs A3s Cs : ℝ) (hn : 0 < n) (hkq : 0 < kq) (hko : 0 < ko)
    (hk0 : 0 < k0) (hne : Bs + Cs ≠ 0) (eA4s : A4s = kq + ko)
    (eA2s : A2s = k0 + n * ko * kq / A4s) (eBs : Bs = A2s - k0)
    (eA3s : A3s = n * kq ^ 2 / A4s ^ 2) (eCs : Cs = A3s * A4s) :
    A4s * Cs / (Bs + Cs) = kq := by
  subst eCs eA3s eBs eA2s eA4s
  grind

/-- The combination A4s·Bs/(Bs + Cs) of the decay constants equals the exit rate per quencher, ko. -/
theorem exit_rate_from_decay_constants (n kq ko k0 A4s A2s Bs A3s Cs : ℝ) (hn : 0 < n) (hkq : 0 < kq) (hko : 0 < ko)
    (hk0 : 0 < k0) (hne : Bs + Cs ≠ 0) (eA4s : A4s = kq + ko)
    (eA2s : A2s = k0 + n * ko * kq / A4s) (eBs : Bs = A2s - k0)
    (eA3s : A3s = n * kq ^ 2 / A4s ^ 2) (eCs : Cs = A3s * A4s) :
    A4s * Bs / (Bs + Cs) = ko := by
  subst eCs eA3s eBs eA2s eA4s
  grind

/-- The combination A3s·(1 + Bs/Cs)² of the decay constants equals the mean number n of quenchers per host. -/
theorem mean_occupancy_from_decay_constants (n kq ko k0 A4s A3s A2s Bs Cs : ℝ) (hn : 0 < n) (hkq : 0 < kq) (hko : 0 < ko)
    (hk0 : 0 < k0) (eA4s : A4s = kq + ko) (eA3s : A3s = n * kq ^ 2 / A4s ^ 2)
    (eA2s : A2s = k0 + n * ko * kq / A4s) (eBs : Bs = A2s - k0) (eCs : Cs = A3s * A4s) :
    A3s * (1 + Bs / Cs) ^ 2 = n := by
  subst eCs eBs eA2s eA3s eA4s
  field_simp
  ring

end FluorescenceQuenchingInMicellesIdentitiesFor
